import Mathlib

/-!
# Shape and nucleation barrier of a supported octahedral crystal

A metal crystal rests on a flat, rigid oxide in its equilibrium shape. The free crystal is an octahedron with eight facets of equal surface energy g, and the contact plane is parallel to one of them. Strain, edge energies and contact-line energy are neglected.

b is the distance from the centre of the free crystal to each facet plane, and t the height of a cross-section above that centre, parallel to the contact plane. d is the interface energy minus the surface energy of the bare oxide, and x = d/g. The supported crystal keeps the fraction f(x) = (8 + 9x − x³)/16 of the free crystal's volume.

For nucleation, L is the common ratio of facet distance to facet energy, v the crystal volume divided by L³, and m the free energy gained per condensed volume. The free energy of formation is 3vL² − mvL³.
-/

open Real

namespace ShapeAndNucleationBarrierOfA

/-- An equilateral triangle of inradius (3b − t)/√8, with its three corners cut off along lines at distance (3b + t)/√8 from its centre, has the area (3√3/4)(3b² − t²). -/
theorem cross_section_area_of_octahedron (b t : ℝ) (hb : 0 < b) (ht : 0 < t) :
    3 * √3 * ((3 * b - t) / √8) ^ 2 - √3 * (2 * (3 * b - t) / √8 - (3 * b + t) / √8) ^ 2 = 3 * √3 / 4 * (3 * b ^ 2 - t ^ 2) := by
  field_simp
  rw [Real.sq_sqrt (by positivity)]
  ring

/-- The numerator of the retained volume fraction, 8 + 9x − x³, factors into (1 + x)(8 + x − x²). -/
theorem retained_fraction_numerator_factored (x : ℝ) (hx : 0 < x) :
    (1 + x) * (8 + x - x ^ 2) = 8 + 9 * x - x ^ 3 := by
  ring

/-- At L = 2/m, the free energy of formation 3vL² − mvL³ equals vL². -/
theorem formation_energy_at_critical_size (v m : ℝ) (hv : 0 < v) (hm : 0 < m) :
    3 * v * (2 / m) ^ 2 - m * v * (2 / m) ^ 3 = v * (2 / m) ^ 2 := by
  field_simp
  ring

/-- For positive d, the product g³f(d/g) equals (8g³ + 9dg² − d³)/16. -/
theorem barrier_factor_in_surface_energies (g d : ℝ) (hg : 0 < g) (hd : 0 < d) :
    g ^ 3 * (8 + 9 * (d / g) - (d / g) ^ 3) / 16 = (8 * g ^ 3 + 9 * d * g ^ 2 - d ^ 3) / 16 := by
  field_simp

end ShapeAndNucleationBarrierOfA
